import Mathlib

/-!
# Quartic level shifts of a bending mode in one and two planes

The bending mode of a linear triatomic molecule is modelled as a quartic oscillator (ħ = mass = ω = 1), assuming axial symmetry and neglecting stretching and rotation of the axis. The perturbation is εx⁴ for one bending plane and εr⁴, with r² = x²+y², for two. To first order a level shifts by εK, where K is the part of x⁴ or r⁴ that conserves the total number of quanta. The expressions for K are premises.

In one plane, n counts the quanta and K is K1 = (3/4)(2n²+2n+1). In two planes, n and m count the quanta n₊ and n₋ of the two circular modes, and K is Kn = (n+m+1)²+nm+(n+1)(m+1). Kvl is this K written with the total number of quanta v = n+m and the axial angular momentum l = n−m. Quantum numbers are treated as positive real numbers.
-/

open Real

namespace QuarticLevelShiftsOfABending

/-- For bending in one plane, raising the number of quanta from n to n + 1 raises K by 3(n + 1). -/
theorem one_plane_shift_increment (n K1 : ℝ) (hn : 0 < n) (eK1 : K1 = 3 * (2 * n ^ 2 + 2 * n + 1) / 4) :
    3 * (2 * (n + 1) ^ 2 + 2 * (n + 1) + 1) / 4 - K1 = 3 * (n + 1) := by
  subst eK1
  ring

/-- For bending in two planes, K equals [3(v + 1)² − l² + 1]/2, where v = n + m is the total number of quanta and l = n − m is the axial angular momentum. -/
theorem two_plane_shift_in_total_quanta_and_angular_momentum (n m Kn : ℝ) (hn : 0 < n) (hm : 0 < m)
    (eKn : Kn = (n + m + 1) ^ 2 + n * m + (n + 1) * (m + 1)) :
    Kn = (3 * (n + m + 1) ^ 2 - (n - m) ^ 2 + 1) / 2 := by
  subst eKn
  ring

/-- Adding one quantum to the + circular mode, n → n + 1 at fixed m, raises K by 2n + 4m + 4. -/
theorem two_plane_shift_increment_plus_mode (n m Kn : ℝ) (hn : 0 < n) (hm : 0 < m)
    (eKn : Kn = (n + m + 1) ^ 2 + n * m + (n + 1) * (m + 1)) :
    (n + 1 + m + 1) ^ 2 + (n + 1) * m + (n + 1 + 1) * (m + 1) - Kn = 2 * n + 4 * m + 4 := by
  subst eKn
  ring

/-- Adding one quantum to the − circular mode, m → m + 1 at fixed n, raises K by 2m + 4n + 4. -/
theorem two_plane_shift_increment_minus_mode (n m Kn : ℝ) (hn : 0 < n) (hm : 0 < m)
    (eKn : Kn = (n + m + 1) ^ 2 + n * m + (n + 1) * (m + 1)) :
    (n + (m + 1) + 1) ^ 2 + n * (m + 1) + (n + 1) * (m + 1 + 1) - Kn = 2 * m + 4 * n + 4 := by
  subst eKn
  ring

/-- The increment 2n + 4m + 4 of K for the + circular mode equals 3v − l + 4, where v = n + m and l = n − m are taken before the quantum is added. -/
theorem plus_mode_increment_in_total_quanta_and_angular_momentum (n m : ℝ) (hn : 0 < n) (hm : 0 < m) :
    2 * n + 4 * m + 4 = 3 * (n + m) - (n - m) + 4 := by
  ring

/-- For positive v and l, the value of K at the level (v, l) minus its value at (v − 1, l − 1) is 3v + 2 − l. -/
theorem two_plane_quartic_spacing_coefficient (v l Kvl : ℝ) (hv : 0 < v) (hl : 0 < l) (eKvl : Kvl = (3 * (v + 1) ^ 2 - l ^ 2 + 1) / 2) :
    Kvl - (3 * v ^ 2 - (l - 1) ^ 2 + 1) / 2 = 3 * v + 2 - l := by
  subst eKvl
  ring

end QuarticLevelShiftsOfABending
